import Mathlib

/-!
# Electric field of an elliptically polarised laser wave from its vector potential

A classical laser field is taken to be uniform in space (dipole approximation). In atomic units, its electric field E and vector potential A are related by E = −dA/dt. On the flat top of the pulse, where the envelope equals 1, the vector potential is assumed to be a monochromatic wave with components

A_x = −(Fa/w)·sin(w·t) and A_y = xi·(Fa/w)·cos(w·t).

Here t is the time, w the angular frequency, Fa the amplitude of the x component of the electric field, and xi the ellipticity, the ratio of the y amplitude to the x amplitude (xi = 1 is circular polarisation). The theorems carry out the differentiation with respect to t that gives the two components of the electric field on the flat top.
-/

open Real

namespace ElectricFieldOfAnEllipticallyPolarised

/-- For positive Fa, w and t, minus the time derivative of the vector potential component A_x = −(Fa/w)·sin(w·t) is the field component E_x = Fa·cos(w·t). -/
theorem electric_field_x_from_vector_potential (Fa w t : ℝ) (hFa : 0 < Fa) (hw : 0 < w) (ht : 0 < t) :
    -deriv (fun t ↦ (-(Fa / w)) * sin (w * t)) t = Fa * cos (w * t) := by
  have hder : HasDerivAt (fun t ↦ (-(Fa / w)) * sin (w * t)) _ t :=
    ((hasDerivAt_id' _).const_mul w).sin.const_mul (-(Fa / w))
  rw [hder.deriv]
  field_simp

/-- For positive Fa, w, t and xi, minus the time derivative of the vector potential component A_y = xi·(Fa/w)·cos(w·t) is the field component E_y = xi·Fa·sin(w·t). -/
theorem electric_field_y_from_vector_potential (Fa w t xi : ℝ) (hFa : 0 < Fa) (hw : 0 < w) (ht : 0 < t) (hxi : 0 < xi) :
    -deriv (fun t ↦ xi * (Fa / w) * cos (w * t)) t = xi * Fa * sin (w * t) := by
  have hder : HasDerivAt (fun t ↦ xi * (Fa / w) * cos (w * t)) _ t :=
    ((hasDerivAt_id' _).const_mul w).cos.const_mul (xi * (Fa / w))
  rw [hder.deriv]
  field_simp

end ElectricFieldOfAnEllipticallyPolarised
